import Mathlib

/-!
# Electrostatic forces on the sense mass of a vibratory gyroscope

A conducting mass in a vibratory gyroscope moves between fixed electrodes. Each gap is an ideal parallel-plate capacitor in vacuum, with rest width G and permittivity ep. The displacement x of the mass narrows the gaps on one side to G − x and widens those on the other side, where present, to G + x. A1 is the electrode area on the narrowing side, A2 that on the widening side. For balanced electrodes, A is the total area of both sides, with A/2 on each. U is the voltage across every gap, and Q is the constant charge of a single isolated electrode. Forces are positive in the direction of positive x. At constant voltage the force is the x-derivative of half the capacitance times U²; at constant charge it is minus the x-derivative of the stored energy.
-/

open Real

namespace ElectrostaticForcesOnTheSenseMass

/-- For a single electrode held at constant voltage U, the force on the mass is ep·A1·U²/(2(G − x)²). -/
theorem force_at_constant_voltage (x G A1 U ep : ℝ) (hx : 0 < x) (hG : 0 < G) (hA1 : 0 < A1) (hU : 0 < U) (hep : 0 < ep)
    (hne : G - x ≠ 0) (hne1 : 2 * (G - x) ^ 2 ≠ 0) :
    deriv (fun x ↦ ep * A1 / (G - x) * U ^ 2 / 2) x = ep * A1 * U ^ 2 / (2 * (G - x) ^ 2) := by
  have hder : HasDerivAt (fun x ↦ ep * A1 / (G - x) * U ^ 2 / 2) _ x :=
    (((hasDerivAt_const _ (ep * A1)).fun_div ((hasDerivAt_id' _).const_sub G) hne).mul_const (U ^ 2)).div_const 2
  rw [hder.deriv]
  field_simp
  ring

/-- For a single isolated electrode with constant charge Q, the force on the mass is Q²/(2·ep·A1), whatever the displacement. -/
theorem force_at_constant_charge (x G A1 ep Q : ℝ) (hx : 0 < x) (hG : 0 < G) (hA1 : 0 < A1) (hep : 0 < ep) (hQ : 0 < Q) :
    -deriv (fun x ↦ Q ^ 2 * (G - x) / (2 * ep * A1)) x = Q ^ 2 / (2 * ep * A1) := by
  have hder : HasDerivAt (fun x ↦ Q ^ 2 * (G - x) / (2 * ep * A1)) _ x :=
    (((hasDerivAt_id' _).const_sub G).const_mul (Q ^ 2)).div_const (2 * ep * A1)
  rw [hder.deriv]
  ring

/-- With electrodes on both sides at voltage U, the derivative of the net electrostatic force with respect to x at x = 0 is ep·U²·(A1 + A2)/G³. -/
theorem force_gradient_at_rest_position (G A1 A2 U ep : ℝ) (hG : 0 < G) (hA1 : 0 < A1) (hA2 : 0 < A2) (hU : 0 < U) (hep : 0 < ep)
    (hne : (G - 0) ^ 2 ≠ 0) (hne1 : (G + 0) ^ 2 ≠ 0) :
    deriv (fun x ↦ ep * U ^ 2 / 2 * (A1 / (G - x) ^ 2 - A2 / (G + x) ^ 2)) 0 = ep * U ^ 2 * (A1 + A2) / G ^ 3 := by
  have hder : HasDerivAt (fun x ↦ ep * U ^ 2 / 2 * (A1 / (G - x) ^ 2 - A2 / (G + x) ^ 2)) _ 0 :=
    (((hasDerivAt_const _ A1).fun_div (((hasDerivAt_id' _).const_sub G).fun_pow 2) (by positivity)).fun_sub ((hasDerivAt_const _ A2).fun_div (((hasDerivAt_id' _).const_add G).fun_pow 2) (by positivity))).const_mul (ep * U ^ 2 / 2)
  rw [hder.deriv]
  grind

/-- For electrodes of area A/2 on each side at constant voltage U, the net electrostatic force on the mass at displacement x is ep·A·U²·G·x/(G² − x²)². -/
theorem force_of_balanced_electrodes (x G A U ep : ℝ) (hx : 0 < x) (hG : 0 < G) (hA : 0 < A) (hU : 0 < U) (hep : 0 < ep)
    (hne : G - x ≠ 0) (hne1 : (G ^ 2 - x ^ 2) ^ 2 ≠ 0) :
    deriv (fun x ↦ (ep * (A / 2) / (G - x) + ep * (A / 2) / (G + x)) * U ^ 2 / 2) x = ep * A * U ^ 2 * G * x / (G ^ 2 - x ^ 2) ^ 2 := by
  have hder : HasDerivAt (fun x ↦ (ep * (A / 2) / (G - x) + ep * (A / 2) / (G + x)) * U ^ 2 / 2) _ x :=
    ((((hasDerivAt_const _ (ep * (A / 2))).fun_div ((hasDerivAt_id' _).const_sub G) hne).fun_add ((hasDerivAt_const _ (ep * (A / 2))).fun_div ((hasDerivAt_id' _).const_add G) (by positivity))).mul_const (U ^ 2)).div_const 2
  rw [hder.deriv]
  grind

end ElectrostaticForcesOnTheSenseMass
